import Mathlib

/-!
# Density of states and charging energy of electrons bound to a Shockley fault

A Shockley stacking fault in a crystal is modelled as a planar quantum well that binds electrons in one parabolic two-dimensional subband, with two spin states and gs equivalent valleys. Here ms is the in-plane mass, hb the reduced Planck constant and en the energy above the subband bottom, so the squared in-plane wave vector is K² = 2·ms·en/hb². The number of states per unit area below this energy is 2·gs·πK²/(2π)².

For the charged fault, nn is the number of bound electrons per unit area and qq the elementary charge. The compensating charge is divided equally between two planes, each at distance dd from the fault, one on either side, in a medium of absolute permittivity ee. By Gauss's law, the field in each gap has magnitude qq·nn/(2·ee); its energy density is ee/2 times its square. All these quantities are positive.
-/

open Real

namespace DensityOfStatesAndChargingEnergy

/-- The derivative of the number of subband states per unit area with respect to the energy en is gs·ms/(π·hb²). This density of states includes spin and valleys and does not depend on the energy above the subband bottom. -/
theorem subband_density_of_states_is_constant (en ms gs hb : ℝ) (hen : 0 < en) (hms : 0 < ms) (hgs : 0 < gs) (hhb : 0 < hb) :
    deriv (fun en ↦ 2 * gs * π * (2 * ms * en / hb ^ 2) / (2 * π) ^ 2) en = gs * ms / (π * hb ^ 2) := by
  have hder : HasDerivAt (fun en ↦ 2 * gs * π * (2 * ms * en / hb ^ 2) / (2 * π) ^ 2) _ en :=
    ((((hasDerivAt_id' _).const_mul (2 * ms)).div_const (hb ^ 2)).const_mul (2 * gs * π)).div_const ((2 * π) ^ 2)
  rw [hder.deriv]
  field_simp

/-- The derivative of the field energy per unit area in the two gaps, each of width dd, with respect to the sheet density nn is qq²·nn·dd/(2·ee). -/
theorem field_energy_derivative_is_linear_in_sheet_density (qq nn dd ee : ℝ) (hqq : 0 < qq) (hnn : 0 < nn) (hdd : 0 < dd) (hee : 0 < ee) :
    deriv (fun nn ↦ 2 * dd * (ee / 2) * (qq * nn / (2 * ee)) ^ 2) nn = qq ^ 2 * nn * dd / (2 * ee) := by
  have hder : HasDerivAt (fun nn ↦ 2 * dd * (ee / 2) * (qq * nn / (2 * ee)) ^ 2) _ nn :=
    ((((hasDerivAt_id' _).const_mul qq).div_const (2 * ee)).fun_pow 2).const_mul (2 * dd * (ee / 2))
  rw [hder.deriv]
  grind

end DensityOfStatesAndChargingEnergy
